import Mathlib

/-!
# Streaming voltage of water flowing through insulating channels

Water flows between two reservoirs through long, straight, circular, insulating channels. The flow is steady, laminar and fully developed, the double layers are thin, and surface conduction is neglected. Ps is the pressure difference, ms the viscosity, es the absolute permittivity and ks the bulk conductivity. Pressure differences and voltages are inlet minus outlet; currents are positive from inlet to outlet.

A channel of radius a and length L has geometric factor g = πa²/L. At zeta potential ζ and voltage V, its current is taken to be g·(ks·V − es·ζ·Ps/ms), conduction plus streaming current. Two channels have factors g1, g2 and zeta potentials zs, z2, and Vw is their open-circuit voltage. Vload is the voltage when an external conductance Ge connects the reservoirs; there g1 is the factor of one channel, or the summed factors of channels sharing zs. Ps, ms, es, ks, g1, g2 and Ge are positive.
-/

open Real

namespace StreamingVoltageOfWaterFlowingThrough

/-- For two parallel channels, let Vw be es·Ps/(ms·ks) times the mean of the zeta potentials zs and z2, weighted by g1 and g2. At this voltage the total conduction current is equal and opposite to the total streaming current. -/
theorem two_channel_currents_cancel_at_open_circuit_voltage (Ps ms es ks g1 g2 zs z2 Vw : ℝ) (hPs : 0 < Ps) (hms : 0 < ms) (hes : 0 < es)
    (hks : 0 < ks) (hg1 : 0 < g1) (hg2 : 0 < g2)
    (eVw : Vw = es * Ps * (g1 * zs + g2 * z2) / (ms * ks * (g1 + g2))) :
    g1 * ks * Vw + g2 * ks * Vw = g1 * es * zs * Ps / ms + g2 * es * z2 * Ps / ms := by
  subst eVw
  field_simp

/-- Let Vload be the open-circuit voltage es·zs·Ps/(ms·ks) multiplied by ks·g1/(ks·g1 + Ge). At this voltage the channel current, conduction plus streaming, equals −Ge·Vload, the current returning from outlet to inlet through the external conductance. -/
theorem channel_current_balances_external_current_at_loaded_voltage (Ps ms es ks g1 Ge zs Vload : ℝ) (hPs : 0 < Ps) (hms : 0 < ms) (hes : 0 < es)
    (hks : 0 < ks) (hg1 : 0 < g1) (hGe : 0 < Ge)
    (eVload : Vload = ks * g1 / (ks * g1 + Ge) * es * zs * Ps / (ms * ks)) :
    g1 * (ks * Vload - es * zs * Ps / ms) = (-Ge) * Vload := by
  subst eVload
  field_simp
  ring

end StreamingVoltageOfWaterFlowingThrough
